import Mathlib

/-!
# Terrace pairing in a train of two alternating step types

A crystal face is polished by step flow. Straight steps of types A and B alternate, each moving at its positive rate constant, ka or kb, times the width of the terrace ahead. kms and khs are the constants' arithmetic and harmonic means, ps = (ka − kb)/(ka + kb) is their contrast, and w is the mean terrace width.

In a train repeating every two steps, wt is the width ahead of an A step at time t, starting from equal widths; 2w − wt is the width ahead of a B step. In a discrete model, terrace sites independently trigger removal events, each passing a token to the terrace behind; tokens wait exponentially distributed times, and Ts = 1/ka + 1/kb is their mean A–B cycle time. x is the width ahead of an A step when steps respond instead to the terrace behind.
-/

open Real

namespace TerracePairingInATrainOf

/-- The harmonic mean of the two rate constants equals their arithmetic mean times 1 − ps². -/
theorem harmonic_mean_from_arithmetic_mean_and_contrast (ka kb khs kms ps : ℝ) (hka : 0 < ka) (hkb : 0 < kb)
    (ekhs : khs = 2 * ka * kb / (ka + kb)) (ekms : kms = (ka + kb) / 2)
    (eps : ps = (ka - kb) / (ka + kb)) :
    khs = kms * (1 - ps ^ 2) := by
  subst eps ekms ekhs
  field_simp
  ring

/-- For t > 0, the width wt = w·[1 − ps·(1 − exp(−(ka + kb)·t))] has the time derivative kb·(2w − wt) − ka·wt, the speed of a B step minus that of an A step. -/
theorem pairing_transient_solves_width_equation (ka kb w t ps wt : ℝ) (hka : 0 < ka) (hkb : 0 < kb) (hw : 0 < w) (ht : 0 < t)
    (eps : ps = (ka - kb) / (ka + kb))
    (ewt : wt = w * (1 - ps * (1 - exp ((-(ka + kb)) * t)))) :
    deriv (fun t ↦ w * (1 - (ka - kb) / (ka + kb) * (1 - exp ((-(ka + kb)) * t)))) t = kb * (2 * w - wt) - ka * wt := by
  subst ewt eps
  have hder : HasDerivAt (fun t ↦ w * (1 - (ka - kb) / (ka + kb) * (1 - exp ((-(ka + kb)) * t)))) _ t :=
    (((((hasDerivAt_id' _).const_mul (-(ka + kb))).exp.const_sub 1).const_mul ((ka - kb) / (ka + kb))).const_sub 1).const_mul w
  rw [hder.deriv]
  field_simp
  ring

/-- At t = 0, the expression for the width ahead of an A step equals the mean terrace width w. -/
theorem pairing_transient_starts_at_mean_width (ka kb w : ℝ) (hka : 0 < ka) (hkb : 0 < kb) (hw : 0 < w) :
    w * (1 - (ka - kb) / (ka + kb) * (1 - exp ((-(ka + kb)) * 0))) = w := by
  norm_num

/-- During pairing from equal widths, the average of the A and B step speeds is kms·w·[1 − ps²·(1 − exp(−(ka + kb)·t))]. -/
theorem mean_step_speed_during_pairing (ka kb w t kms ps wt : ℝ) (hka : 0 < ka) (hkb : 0 < kb) (hw : 0 < w) (ht : 0 < t)
    (ekms : kms = (ka + kb) / 2) (eps : ps = (ka - kb) / (ka + kb))
    (ewt : wt = w * (1 - ps * (1 - exp ((-(ka + kb)) * t)))) :
    (ka * wt + kb * (2 * w - wt)) / 2 = kms * w * (1 - ps ^ 2 * (1 - exp ((-(ka + kb)) * t))) := by
  subst ewt eps ekms
  field_simp
  ring

/-- The length 2w of a pair of terraces divided by the mean cycle time Ts equals the mean terrace width times the harmonic mean of the rate constants. -/
theorem pair_length_over_cycle_time_eq_width_times_harmonic_mean (ka kb w Ts khs : ℝ) (hka : 0 < ka) (hkb : 0 < kb) (hw : 0 < w)
    (eTs : Ts = 1 / ka + 1 / kb) (ekhs : khs = 2 * ka * kb / (ka + kb)) :
    2 * w / Ts = w * khs := by
  subst ekhs eTs
  field_simp
  ring

/-- The expression σ²/(2·Ts³) for the diffusion constant of the tokens in the pair index, with the cycle-time variance σ² = 1/ka² + 1/kb², equals ka·kb·(ka² + kb²)/(2·(ka + kb)³). -/
theorem token_diffusion_constant_in_rate_constants (ka kb Ts : ℝ) (hka : 0 < ka) (hkb : 0 < kb) (eTs : Ts = 1 / ka + 1 / kb) :
    (1 / ka ^ 2 + 1 / kb ^ 2) / (2 * Ts ^ 3) = ka * kb * (ka ^ 2 + kb ^ 2) / (2 * (ka + kb) ^ 3) := by
  subst eTs
  field_simp
  ring

/-- The harmonic mean of the rate constants equals the rate constant of the B steps times 1 + ps. -/
theorem harmonic_mean_eq_kb_times_one_plus_contrast (ka kb khs ps : ℝ) (hka : 0 < ka) (hkb : 0 < kb) (ekhs : khs = 2 * ka * kb / (ka + kb))
    (eps : ps = (ka - kb) / (ka + kb)) :
    khs = kb * (1 + ps) := by
  subst eps ekhs
  field_simp
  ring

/-- The harmonic mean of the rate constants equals the rate constant of the A steps times 1 − ps. -/
theorem harmonic_mean_eq_ka_times_one_minus_contrast (ka kb khs ps : ℝ) (hka : 0 < ka) (hkb : 0 < kb) (ekhs : khs = 2 * ka * kb / (ka + kb))
    (eps : ps = (ka - kb) / (ka + kb)) :
    khs = ka * (1 - ps) := by
  subst eps ekhs
  field_simp
  ring

/-- When each step responds to the terrace behind it, the rate of change of the width x, given by kb·x − ka·(2w − x), has the derivative ka + kb with respect to x. -/
theorem width_rate_slope_for_response_to_terrace_behind (ka kb w x : ℝ) (hka : 0 < ka) (hkb : 0 < kb) (hw : 0 < w) (hx : 0 < x) :
    deriv (fun x ↦ kb * x - ka * (2 * w - x)) x = ka + kb := by
  have hder : HasDerivAt (fun x ↦ kb * x - ka * (2 * w - x)) _ x :=
    ((hasDerivAt_id' _).const_mul kb).fun_sub (((hasDerivAt_id' _).const_sub (2 * w)).const_mul ka)
  rw [hder.deriv]
  ring

end TerracePairingInATrainOf
